import Mathlib

/-!
# Depth of trap filling by defects diffusing in from a surface

Defects diffuse with coefficient Ds into an initially defect-free half-space whose surface holds them at concentration Css; ts is time. Immobile, initially empty traps of uniform density Cts each capture one defect permanently, at the rate ks·(mobile concentration)·(empty-trap density) per volume. The filled depth x_f is the number of trapped defects per area divided by Cts.

With τ = ks·Css·ts and x₀ = √(2·Ds·Css·ts/Cts), the dimensionless variables are xs = x_f/x₀, es = Css/Cts and sv = √(1−(1−exp(−τ))/τ).

Two results of this model are not proved here. First, (sv−xs)² ≤ es·(1−xs²) whenever xs < sv, which bounds the depth from below. Second, in the limit es → 0 at fixed τ, the depth is x_f = ℓ·g(τ), where ℓ = √(Ds/(ks·Cts)) and g(τ) = √(2(τ−1+exp(−τ))). The theorems are algebra and calculus steps concerning these expressions.
-/

open Real

namespace DepthOfTrapFillingByDefects

/-- The difference (sv − xs)² − es·(1 − xs²) between the two sides of the inequality for the scaled depth xs equals the quadratic (1 + es)·xs² − 2·sv·xs + sv² − es. -/
theorem depth_lower_bound_quadratic_expansion (xs es sv : ℝ) (hxs : 0 < xs) (hes : 0 < es) (hsv : 0 < sv) :
    (sv - xs) ^ 2 - es * (1 - xs ^ 2) = (1 + es) * xs ^ 2 - 2 * sv * xs + sv ^ 2 - es := by
  ring

/-- The two expressions for the squared filled depth at finite capture rate in the limit es → 0 agree: ℓ²·g(τ)² = sv²·x₀². -/
theorem finite_capture_depth_sq_eq_scaled_reference_depth_sq (ts Ds ks Css Cts : ℝ) (hts : 0 < ts) (hDs : 0 < Ds) (hks : 0 < ks) (hCss : 0 < Css)
    (hCts : 0 < Cts) :
    Ds / (ks * Cts) * 2 * (ks * Css * ts - 1 + exp ((-ks) * Css * ts)) = (1 - (1 - exp ((-ks) * Css * ts)) / (ks * Css * ts)) * 2 * Ds * Css * ts / Cts := by
  field_simp
  ring

/-- For the squared depth x_f² = ℓ²·g(τ)², the trap density Cts times half the time derivative of x_f² equals Ds·Css·(1 − exp(−τ)). -/
theorem finite_capture_depth_sq_growth_rate (ts Ds ks Css Cts : ℝ) (hts : 0 < ts) (hDs : 0 < Ds) (hks : 0 < ks) (hCss : 0 < Css)
    (hCts : 0 < Cts) :
    Cts * deriv (fun ts ↦ Ds / (ks * Cts) * 2 * (ks * Css * ts - 1 + exp ((-ks) * Css * ts))) ts / 2 = Ds * Css * (1 - exp ((-ks) * Css * ts)) := by
  have hder : HasDerivAt (fun ts ↦ Ds / (ks * Cts) * 2 * (ks * Css * ts - 1 + exp ((-ks) * Css * ts))) _ ts :=
    ((((hasDerivAt_id' _).const_mul (ks * Css)).sub_const 1).fun_add ((hasDerivAt_id' _).const_mul ((-ks) * Css)).exp).const_mul (Ds / (ks * Cts) * 2)
  rw [hder.deriv]
  field_simp
  ring

/-- The square-root depth x₀ satisfies Cts·dx₀/dts = Ds·Css/x₀. The rate of trap filling per area at a front at x₀ thus equals the flux carried by a linear concentration drop from Css to zero over that depth. -/
theorem square_root_law_satisfies_flux_balance (ts Ds Css Cts : ℝ) (hts : 0 < ts) (hDs : 0 < Ds) (hCss : 0 < Css) (hCts : 0 < Cts) :
    Cts * deriv (fun ts ↦ √(2 * Ds * Css * ts / Cts)) ts = Ds * Css / √(2 * Ds * Css * ts / Cts) := by
  have hder : HasDerivAt (fun ts ↦ √(2 * Ds * Css * ts / Cts)) _ ts :=
    (((hasDerivAt_id' _).const_mul (2 * Ds * Css)).div_const Cts).sqrt (by positivity)
  rw [hder.deriv]
  field_simp

end DepthOfTrapFillingByDefects
